import Mathlib

/-!
# Magnon spin diffusion between an injector and a detector

An antiferromagnetic insulator film with two equivalent magnon modes of opposite spin carries an injector strip and a detector strip. The gap between their facing edges runs from x = 0 (injector) to x = dd (detector). The magnon spin chemical potential μ(x), half the difference of the two modes' chemical potentials, is taken to obey μ″ = μ/lam², where lam is the magnon spin diffusion length. The spin current density along x, in units of ħ, is −sg·dμ/dx, where sg is the magnon spin conductivity. The injector fixes μ(0) = m0. The detector is either a perfect spin sink, with μ(dd) = 0, or has finite uptake, taking up the spin current density sg·μ(dd)/ell with a constant length ell. In the equilibrium magnon occupation, w is the magnon energy divided by k_B·T.
-/

open Real

namespace MagnonSpinDiffusionBetweenAnInjector

/-- For a perfect spin sink, the chemical potential profile m0·sinh((dd − x)/lam)/sinh(dd/lam) has the value m0 at the injector edge x = 0. -/
theorem sink_profile_at_injector_edge (dd lam m0 : ℝ) (hdd : 0 < dd) (hlam : 0 < lam) (hm0 : 0 < m0) :
    m0 * sinh ((dd - 0) / lam) / sinh (dd / lam) = m0 := by
  field_simp
  ring

/-- The same profile is zero at the detector edge x = dd. -/
theorem sink_profile_vanishes_at_detector_edge (dd lam m0 : ℝ) (hdd : 0 < dd) (hlam : 0 < lam) (hm0 : 0 < m0) :
    m0 * sinh ((dd - dd) / lam) / sinh (dd / lam) = 0 := by
  norm_num

/-- For the perfect-sink profile, the spin current density −sg·dμ/dx at the detector edge equals sg·m0/(lam·sinh(dd/lam)). -/
theorem spin_current_density_at_perfect_sink (dd lam m0 sg : ℝ) (hdd : 0 < dd) (hlam : 0 < lam) (hm0 : 0 < m0) (hsg : 0 < sg) :
    (-sg) * deriv (fun x ↦ m0 * sinh ((dd - x) / lam) / sinh (dd / lam)) dd = sg * m0 / (lam * sinh (dd / lam)) := by
  have hder : HasDerivAt (fun x ↦ m0 * sinh ((dd - x) / lam) / sinh (dd / lam)) _ dd :=
    ((((hasDerivAt_id' _).const_sub dd).div_const lam).sinh.const_mul m0).div_const (sinh (dd / lam))
  rw [hder.deriv]
  simp
  ring

/-- For a perfect spin sink, the spin current density at the detector contains the factor 1/(lam·sinh(dd/lam)). The negative derivative of this factor's logarithm with respect to the gap width dd is 1/(lam·tanh(dd/lam)). -/
theorem neg_log_slope_of_sink_distance_factor (dd lam : ℝ) (hdd : 0 < dd) (hlam : 0 < lam) :
    -deriv (fun dd ↦ log (1 / (lam * sinh (dd / lam)))) dd = 1 / (lam * tanh (dd / lam)) := by
  have hder : HasDerivAt (fun dd ↦ log (1 / (lam * sinh (dd / lam)))) _ dd :=
    ((hasDerivAt_const _ 1).fun_div (((hasDerivAt_id' _).div_const lam).sinh.const_mul lam) (by positivity)).log (by positivity)
  rw [hder.deriv]
  simp only [Real.sinh_eq, Real.cosh_eq, Real.tanh_eq_sinh_div_cosh]
  field_simp
  ring

/-- The negative derivative of the Bose function 1/(exp(w) − 1) with respect to the reduced energy w is exp(−w)/(1 − exp(−w))². -/
theorem neg_deriv_of_bose_function (w : ℝ) (hw : 0 < w) (hne : exp w - 1 ≠ 0) (hne1 : (1 - exp (-w)) ^ 2 ≠ 0) :
    -deriv (fun w ↦ 1 / (exp w - 1)) w = exp (-w) / (1 - exp (-w)) ^ 2 := by
  have hder : HasDerivAt (fun w ↦ 1 / (exp w - 1)) _ w :=
    (hasDerivAt_const _ 1).fun_div ((hasDerivAt_id' _).exp.sub_const 1) hne
  rw [hder.deriv]
  simp only [Real.exp_add, Real.exp_sub, Real.exp_neg]
  field_simp
  ring

/-- For a detector with finite uptake, the profile m0·(lam·sinh((dd − x)/lam) + ell·cosh((dd − x)/lam))/(lam·sinh(dd/lam) + ell·cosh(dd/lam)) meets the condition at the detector edge: the spin current density −sg·dμ/dx there equals sg·μ(dd)/ell. -/
theorem finite_uptake_profile_meets_detector_condition (dd lam m0 sg ell : ℝ) (hdd : 0 < dd) (hlam : 0 < lam) (hm0 : 0 < m0) (hsg : 0 < sg)
    (hell : 0 < ell) :
    (-sg) * deriv (fun x ↦ m0 * (lam * sinh ((dd - x) / lam) + ell * cosh ((dd - x) / lam)) / (lam * sinh (dd / lam) + ell * cosh (dd / lam))) dd = sg * (m0 * (lam * sinh ((dd - dd) / lam) + ell * cosh ((dd - dd) / lam)) / (lam * sinh (dd / lam) + ell * cosh (dd / lam))) / ell := by
  have hder : HasDerivAt (fun x ↦ m0 * (lam * sinh ((dd - x) / lam) + ell * cosh ((dd - x) / lam)) / (lam * sinh (dd / lam) + ell * cosh (dd / lam))) _ dd :=
    ((((((hasDerivAt_id' _).const_sub dd).div_const lam).sinh.const_mul lam).fun_add ((((hasDerivAt_id' _).const_sub dd).div_const lam).cosh.const_mul ell)).const_mul m0).div_const (lam * sinh (dd / lam) + ell * cosh (dd / lam))
  rw [hder.deriv]
  simp only [Real.sinh_eq, Real.cosh_eq, Real.tanh_eq_sinh_div_cosh]
  field_simp
  ring

end MagnonSpinDiffusionBetweenAnInjector
